import Mathlib

/-!
# Sheath motion and voltage in a symmetric radio-frequency discharge

A radio-frequency discharge burns between two equal, parallel electrodes a and b of area As. The singly charged ions have the uniform, constant density ns. A sharp-edged sheath without electrons lies at each electrode, and the bulk between the sheaths is neutral and field-free. The current Is·cos(ws·t), positive from a to b, crosses the sheaths purely as displacement current. Here Is is its amplitude, ws the angular frequency and t the time; q is the elementary charge and ep the vacuum permittivity. Both sheaths have the mean width sm, and their widths oscillate about it with the amplitude amp = Is/(q·ns·ws·As). For the voltage between the electrodes, each sheath is taken to close for an instant once per cycle, so that sm = amp. This voltage, of a relative to b, is then (2·q·ns·amp²/ep)·sin(ws·t).
-/

open Real

namespace SheathMotionAndVoltageInA

/-- If the sheath at electrode a has the width sm − amp·sin(ws·t), then −q·ns·As times the rate of change of this width is the current Is·cos(ws·t). -/
theorem current_from_width_of_sheath_a (q ns ws As Is sm t : ℝ) (hq : 0 < q) (hns : 0 < ns) (hws : 0 < ws) (hAs : 0 < As)
    (hIs : 0 < Is) (hsm : 0 < sm) (ht : 0 < t) :
    (-q) * ns * As * deriv (fun t ↦ sm - Is / (q * ns * ws * As) * sin (ws * t)) t = Is * cos (ws * t) := by
  have hder : HasDerivAt (fun t ↦ sm - Is / (q * ns * ws * As) * sin (ws * t)) _ t :=
    (((hasDerivAt_id' _).const_mul ws).sin.const_mul (Is / (q * ns * ws * As))).const_sub sm
  rw [hder.deriv]
  field_simp

/-- If the sheath at electrode b has the width sm + amp·sin(ws·t), then q·ns·As times the rate of change of this width is the same current Is·cos(ws·t). -/
theorem current_from_width_of_sheath_b (q ns ws As Is sm t : ℝ) (hq : 0 < q) (hns : 0 < ns) (hws : 0 < ws) (hAs : 0 < As)
    (hIs : 0 < Is) (hsm : 0 < sm) (ht : 0 < t) :
    q * ns * As * deriv (fun t ↦ sm + Is / (q * ns * ws * As) * sin (ws * t)) t = Is * cos (ws * t) := by
  have hder : HasDerivAt (fun t ↦ sm + Is / (q * ns * ws * As) * sin (ws * t)) _ t :=
    (((hasDerivAt_id' _).const_mul ws).sin.const_mul (Is / (q * ns * ws * As))).const_add sm
  rw [hder.deriv]
  field_simp

/-- The voltage amplitude 2·q·ns·amp²/ep equals 2·Is²/(q·ns·ep·ws²·As²). It is thus proportional to the square of the current amplitude and inversely proportional to the ion density and to the squares of the frequency and the area. -/
theorem voltage_amplitude_in_terms_of_current (q ns ep ws As Is amp : ℝ) (hq : 0 < q) (hns : 0 < ns) (hep : 0 < ep) (hws : 0 < ws)
    (hAs : 0 < As) (hIs : 0 < Is) (eamp : amp = Is / (q * ns * ws * As)) :
    2 * q * ns * amp ^ 2 / ep = 2 * Is ^ 2 / (q * ns * ep * ws ^ 2 * As ^ 2) := by
  subst eamp
  field_simp

/-- The capacitance ep·As/(2·amp) times the rate of change of the voltage between the electrodes is the current Is·cos(ws·t). -/
theorem sheath_pair_obeys_capacitor_law (q ns ep ws As Is t amp : ℝ) (hq : 0 < q) (hns : 0 < ns) (hep : 0 < ep) (hws : 0 < ws)
    (hAs : 0 < As) (hIs : 0 < Is) (ht : 0 < t) (eamp : amp = Is / (q * ns * ws * As)) :
    ep * As / (2 * amp) * deriv (fun t ↦ 2 * q * ns * (Is / (q * ns * ws * As)) ^ 2 / ep * sin (ws * t)) t = Is * cos (ws * t) := by
  subst eamp
  have hder : HasDerivAt (fun t ↦ 2 * q * ns * (Is / (q * ns * ws * As)) ^ 2 / ep * sin (ws * t)) _ t :=
    ((hasDerivAt_id' _).const_mul ws).sin.const_mul (2 * q * ns * (Is / (q * ns * ws * As)) ^ 2 / ep)
  rw [hder.deriv]
  field_simp

end SheathMotionAndVoltageInA
